import Mathlib

/-!
# Cumulants of the Overhauser field of an unpolarised nuclear bath

An electron spin couples isotropically, with constants Aₖ, to uncorrelated, maximally mixed nuclei of spin I. A component of its precession frequency Ω = ΣAₖIₖ then has variance κ₂ = (d²−1)/12·ΣAₖ² and fourth cumulant κ₄ = −(d⁴−1)/120·ΣAₖ⁴, where d = 2I+1. In the theorems, x is I and dd is d.

In a quantum dot, the electron density |ψ|² is proportional to exp(−r²/ls²)·cos²(πz/ws) for |z| ≤ ws/2. Here r is the in-plane distance from the centre, ls the radius where the density falls to 1/e, and ws the full width of a hard-wall well. The effective volume is V = 1/∫|ψ|⁴ = 4π·ls²·ws/3. The integral ∫|ψ|⁸ is the product of 1/[4(π·ls²)³] from the plane and 35/(8·ws³) from the well.

These cumulants and integrals are taken as given; the theorems are algebraic identities between the expressions.
-/

open Real

namespace CumulantsOfTheOverhauserFieldOf

/-- For nuclear spin I = x with d = 2I+1 states, the variance coefficient (d²−1)/12 equals I(I+1)/3. -/
theorem variance_coefficient_in_terms_of_spin (x : ℝ) (hx : 0 < x) :
    ((2 * x + 1) ^ 2 - 1) / 12 = x * (x + 1) / 3 := by
  ring

/-- The coefficient (d⁴−1)/120 of ΣAₖ⁴ in −κ₄ equals (d²+1)/10 times the variance coefficient (d²−1)/12. -/
theorem fourth_cumulant_coefficient_factorisation (dd : ℝ) (hdd : 0 < dd) :
    (dd ^ 4 - 1) / 120 = (dd ^ 2 + 1) / 10 * (dd ^ 2 - 1) / 12 := by
  ring

/-- For one nucleus with unit coupling, the combination κ₄ + 2κ₂², which is the variance of the squared magnetic quantum number, simplifies to (d²−1)(d²−4)/180. -/
theorem fourth_cumulant_plus_twice_squared_variance (dd : ℝ) (hdd : 0 < dd) :
    (-(dd ^ 4 - 1)) / 120 + 2 * ((dd ^ 2 - 1) / 12) ^ 2 = (dd ^ 2 - 1) * (dd ^ 2 - 4) / 180 := by
  ring

/-- The cube of the effective volume V times the in-plane and well factors of ∫|ψ|⁸ equals 70/27, for every positive radius ls and well width ws. -/
theorem envelope_shape_factor_eq_70_div_27 (ls ws : ℝ) (hls : 0 < ls) (hws : 0 < ws) :
    (4 * π * ls ^ 2 * ws / 3) ^ 3 / (4 * (π * ls ^ 2) ^ 3) * 35 / (8 * ws ^ 3) = 70 / 27 := by
  field_simp
  ring

end CumulantsOfTheOverhauserFieldOf
